import Mathlib

/-!
# Relativistic reduction of the dipole moment in a two-orbital model of a metal hydride

A hydride MH is modelled by two noninteracting electrons in orthonormal metal s and hydrogen 1s orbitals, with point cores of charge +ec (the elementary charge). Hydrogen sits at z=0, the metal at z=L; z is diagonal in this basis unless w=⟨M|z|H⟩ is included. The hydrogen level is eH, the metal level eH+Dl, and the off-diagonal Hamiltonian element −b (hopping b). Ss=√(Dl²+4b²) is the bonding–antibonding splitting, qs=Dl/Ss the transferred charge in units of ec, and qs·ec·L the dipole. In a uniform field f along +z, the level difference becomes Xs=Dl+ec·f·L and the splitting Ws=√(Xs²+4b²). Relativity is assumed to lower the metal level by x, shorten the bond by r and raise the hopping by y. Dlin is the first-order dipole reduction, the sum of a level, a contraction and a hopping term. The theorems take the parameters to be positive.
-/

open Real

namespace RelativisticReductionOfTheDipoleMoment

/-- When the level difference falls by x and the hopping grows by y, the orbital mixing angle arctan(2b/Dl)/2 changes to first order by (b·x + Dl·y)/Ss². -/
theorem mixing_angle_first_order_change (Dl b x y Ss : ℝ) (hDl : 0 < Dl) (hb : 0 < b) (hx : 0 < x) (hy : 0 < y)
    (eSs : Ss = √(Dl ^ 2 + 4 * b ^ 2)) :
    (-x) * deriv (fun Dl ↦ arctan (2 * b / Dl) / 2) Dl + y * deriv (fun b ↦ arctan (2 * b / Dl) / 2) b = (b * x + Dl * y) / Ss ^ 2 := by
  subst eSs
  have hder1 : HasDerivAt (fun Dl ↦ arctan (2 * b / Dl) / 2) _ Dl :=
    ((hasDerivAt_const _ (2 * b)).fun_div (hasDerivAt_id' _) (by positivity)).arctan.div_const 2
  have hder2 : HasDerivAt (fun b ↦ arctan (2 * b / Dl) / 2) _ b :=
    (((hasDerivAt_id' _).const_mul 2).div_const Dl).arctan.div_const 2
  rw [hder1.deriv, hder2.deriv]
  field_simp
  rw [Real.sq_sqrt (by positivity)]
  ring

/-- Minus the field derivative of the ground-state energy 2eH + Dl − Ws, written without the field-independent core repulsion, equals ec·L·Dl/Ss at zero field. -/
theorem dipole_from_field_derivative_of_energy (Dl b L eH ec Ss : ℝ) (hDl : 0 < Dl) (hb : 0 < b) (hL : 0 < L) (heH : 0 < eH)
    (hec : 0 < ec) (eSs : Ss = √(Dl ^ 2 + 4 * b ^ 2)) :
    -deriv (fun f ↦ 2 * eH + Dl - √((Dl + ec * f * L) ^ 2 + 4 * b ^ 2)) 0 = ec * L * Dl / Ss := by
  subst eSs
  have hder : HasDerivAt (fun f ↦ 2 * eH + Dl - √((Dl + ec * f * L) ^ 2 + 4 * b ^ 2)) _ 0 :=
    (((((((hasDerivAt_id' _).const_mul ec).mul_const L).const_add Dl).fun_pow 2).add_const (4 * b ^ 2)).sqrt (by positivity)).const_sub (2 * eH + Dl)
  rw [hder.deriv]
  ring

/-- At a positive field f, the derivative of Xs/Ws with respect to the field is 4·ec·L·b²/Ws³. -/
theorem field_derivative_of_level_difference_over_splitting (Dl b L f ec Xs Ws : ℝ) (hDl : 0 < Dl) (hb : 0 < b) (hL : 0 < L) (hf : 0 < f)
    (hec : 0 < ec) (eXs : Xs = Dl + ec * f * L) (eWs : Ws = √(Xs ^ 2 + 4 * b ^ 2)) :
    deriv (fun f ↦ (Dl + ec * f * L) / √((Dl + ec * f * L) ^ 2 + 4 * b ^ 2)) f = 4 * ec * L * b ^ 2 / Ws ^ 3 := by
  subst eWs eXs
  have hder : HasDerivAt (fun f ↦ (Dl + ec * f * L) / √((Dl + ec * f * L) ^ 2 + 4 * b ^ 2)) _ f :=
    ((((hasDerivAt_id' _).const_mul ec).mul_const L).const_add Dl).fun_div (((((((hasDerivAt_id' _).const_mul ec).mul_const L).const_add Dl).fun_pow 2).add_const (4 * b ^ 2)).sqrt (by positivity)) (by positivity)
  rw [hder.deriv]
  field_simp
  rw [Real.sq_sqrt (by positivity)]
  ring

/-- At a positive field f, the derivative of 1/Ws with respect to the field is −ec·L·Xs/Ws³. -/
theorem field_derivative_of_inverse_splitting (Dl b L f ec Xs Ws : ℝ) (hDl : 0 < Dl) (hb : 0 < b) (hL : 0 < L) (hf : 0 < f)
    (hec : 0 < ec) (eXs : Xs = Dl + ec * f * L) (eWs : Ws = √(Xs ^ 2 + 4 * b ^ 2)) :
    deriv (fun f ↦ 1 / √((Dl + ec * f * L) ^ 2 + 4 * b ^ 2)) f = (-ec) * L * Xs / Ws ^ 3 := by
  subst eWs eXs
  have hder : HasDerivAt (fun f ↦ 1 / √((Dl + ec * f * L) ^ 2 + 4 * b ^ 2)) _ f :=
    (hasDerivAt_const _ 1).fun_div (((((((hasDerivAt_id' _).const_mul ec).mul_const L).const_add Dl).fun_pow 2).add_const (4 * b ^ 2)).sqrt (by positivity)) (by positivity)
  rw [hder.deriv]
  ring

/-- Take the first-order relativistic energy shift, without the change in core repulsion, as −x + (Xs/Ws)(x + ec·f·r) − 4b·y/Ws. Its field derivative at zero field is Dlin = 4·ec·L·b²·x/Ss³ + qs·ec·r + 4·ec·L·b·Dl·y/Ss³. -/
theorem dipole_reduction_from_field_derivative_of_energy_shift (Dl b L x y r ec Ss qs Dlin : ℝ) (hDl : 0 < Dl) (hb : 0 < b) (hL : 0 < L) (hx : 0 < x)
    (hy : 0 < y) (hr : 0 < r) (hec : 0 < ec) (hne : √((Dl + ec * 0 * L) ^ 2 + 4 * b ^ 2) ≠ 0)
    (eSs : Ss = √(Dl ^ 2 + 4 * b ^ 2)) (eqs : qs = Dl / Ss)
    (eDlin : Dlin = 4 * ec * L * b ^ 2 * x / Ss ^ 3 + qs * ec * r + 4 * ec * L * b * Dl * y / Ss ^ 3) :
    deriv (fun f ↦ (-x) + (Dl + ec * f * L) / √((Dl + ec * f * L) ^ 2 + 4 * b ^ 2) * (x + ec * f * r) - 4 * b * y / √((Dl + ec * f * L) ^ 2 + 4 * b ^ 2)) 0 = Dlin := by
  subst eDlin eqs eSs
  have hder : HasDerivAt (fun f ↦ (-x) + (Dl + ec * f * L) / √((Dl + ec * f * L) ^ 2 + 4 * b ^ 2) * (x + ec * f * r) - 4 * b * y / √((Dl + ec * f * L) ^ 2 + 4 * b ^ 2)) _ 0 :=
    (((((((hasDerivAt_id' _).const_mul ec).mul_const L).const_add Dl).fun_div (((((((hasDerivAt_id' _).const_mul ec).mul_const L).const_add Dl).fun_pow 2).add_const (4 * b ^ 2)).sqrt (by positivity)) (by positivity)).fun_mul ((((hasDerivAt_id' _).const_mul ec).mul_const r).const_add x)).const_add (-x)).fun_sub ((hasDerivAt_const _ (4 * b * y)).fun_div (((((((hasDerivAt_id' _).const_mul ec).mul_const L).const_add Dl).fun_pow 2).add_const (4 * b ^ 2)).sqrt (by positivity)) (by positivity))
  rw [hder.deriv]
  grind

/-- The first-order reduction Dlin divided by the dipole qs·ec·L equals (1 − qs²)·x/Dl + r/L + (1 − qs²)·y/b. -/
theorem relative_dipole_reduction (Dl b L x y r ec Ss qs Dlin : ℝ) (hDl : 0 < Dl) (hb : 0 < b) (hL : 0 < L) (hx : 0 < x)
    (hy : 0 < y) (hr : 0 < r) (hec : 0 < ec) (eSs : Ss = √(Dl ^ 2 + 4 * b ^ 2))
    (eqs : qs = Dl / Ss)
    (eDlin : Dlin = 4 * ec * L * b ^ 2 * x / Ss ^ 3 + qs * ec * r + 4 * ec * L * b * Dl * y / Ss ^ 3) :
    Dlin / (qs * ec * L) = (1 - qs ^ 2) * x / Dl + r / L + (1 - qs ^ 2) * y / b := by
  subst eDlin eqs eSs
  field_simp
  rw [Real.sq_sqrt (by positivity)]
  ring

/-- At fixed hopping, lower the metal level by t·x and shorten the bond by t·r. The derivative of the finite dipole reduction with respect to the scale factor t at t = 0 is the level term 4·ec·L·b²·x/Ss³ plus the contraction term qs·ec·r. -/
theorem finite_dipole_reduction_to_first_order_at_fixed_hopping (Dl b L x r ec Ss qs : ℝ) (hDl : 0 < Dl) (hb : 0 < b) (hL : 0 < L) (hx : 0 < x)
    (hr : 0 < r) (hec : 0 < ec) (hne : √((Dl - 0 * x) ^ 2 + 4 * b ^ 2) ≠ 0)
    (eSs : Ss = √(Dl ^ 2 + 4 * b ^ 2)) (eqs : qs = Dl / Ss) :
    deriv (fun t ↦ ec * L * (Dl / √(Dl ^ 2 + 4 * b ^ 2)) - ec * (L - t * r) * (Dl - t * x) / √((Dl - t * x) ^ 2 + 4 * b ^ 2)) 0 = ec * L * x * 4 * b ^ 2 / (√(Dl ^ 2 + 4 * b ^ 2)) ^ 3 + qs * ec * r := by
  subst eqs eSs
  have hder : HasDerivAt (fun t ↦ ec * L * (Dl / √(Dl ^ 2 + 4 * b ^ 2)) - ec * (L - t * r) * (Dl - t * x) / √((Dl - t * x) ^ 2 + 4 * b ^ 2)) _ 0 :=
    ((((((hasDerivAt_id' _).mul_const r).const_sub L).const_mul ec).fun_mul (((hasDerivAt_id' _).mul_const x).const_sub Dl)).fun_div ((((((hasDerivAt_id' _).mul_const x).const_sub Dl).fun_pow 2).add_const (4 * b ^ 2)).sqrt (by positivity)) (by positivity)).const_sub (ec * L * (Dl / √(Dl ^ 2 + 4 * b ^ 2)))
  rw [hder.deriv]
  grind

/-- With an off-diagonal position element w, which turns the hopping into b − ec·f·w, the field derivative of the bonding–antibonding splitting at zero field is ec·(L·Dl − 4w·b)/Ss. -/
theorem field_derivative_of_splitting_with_off_diagonal_position (Dl b L w ec Ss : ℝ) (hDl : 0 < Dl) (hb : 0 < b) (hL : 0 < L) (hw : 0 < w) (hec : 0 < ec)
    (eSs : Ss = √(Dl ^ 2 + 4 * b ^ 2)) :
    deriv (fun f ↦ √((Dl + ec * f * L) ^ 2 + 4 * (b - ec * f * w) ^ 2)) 0 = ec * (L * Dl - 4 * w * b) / Ss := by
  subst eSs
  have hder : HasDerivAt (fun f ↦ √((Dl + ec * f * L) ^ 2 + 4 * (b - ec * f * w) ^ 2)) _ 0 :=
    ((((((hasDerivAt_id' _).const_mul ec).mul_const L).const_add Dl).fun_pow 2).fun_add ((((((hasDerivAt_id' _).const_mul ec).mul_const w).const_sub b).fun_pow 2).const_mul 4)).sqrt (by positivity)
  rw [hder.deriv]
  ring

end RelativisticReductionOfTheDipoleMoment
